import Mathlib

/-!
# Bottom-up filling of a via by swept-up accelerator

A cylindrical copper via of constant radius a is filled from its floor. Floor and wall start at the same accelerator coverage q, a fraction of saturation between 0 and 1. The wall holds accelerator but does not plate. The floor stays flat and uniformly covered, and collects the accelerator it meets on the wall; until saturation none is buried, lost or supplied by the solution. The floor rises at speed b + g·(its current coverage), so b is the speed at zero coverage and g the speed added at full coverage. The time since the start of filling is t, and s is the floor rise at which the floor coverage reaches 1. The incubation time is the time taken for this rise. The ratio of the initial floor speed to the speed at saturation is x.
-/

open Real

namespace BottomUpFillingOfAVia

/-- The incubation time, written with the radius, the starting coverage and the growth constants, equals the rise at saturation divided by the logarithmic mean of the initial and final floor speeds. -/
theorem incubation_time_eq_saturation_rise_div_log_mean_speed (a b g q : ℝ) (ha : 0 < a) (hb : 0 < b) (hg : 0 < g) (hq : 0 < q)
    (hne : b + g - (b + g * q) ≠ 0) :
    a / (2 * q * g) * log ((b + g) / (b + g * q)) = a * (1 - q) / (2 * q) / (b + g - (b + g * q)) * log ((b + g) / (b + g * q)) := by
  grind

/-- The ratio of the mean floor speed during incubation to the final speed is (1 − x)/ln(1/x). The derivative of its logarithm with respect to x is 1/(x ln(1/x)) − 1/(1 − x). -/
theorem deriv_log_mean_speed_ratio (x : ℝ) (hx : 0 < x) (hne : log (1 / x) ≠ 0) (hne1 : x * log (1 / x) ≠ 0)
    (hne2 : 1 - x ≠ 0) :
    deriv (fun x ↦ log ((1 - x) / log (1 / x))) x = 1 / (x * log (1 / x)) - 1 / (1 - x) := by
  have hder : HasDerivAt (fun x ↦ log ((1 - x) / log (1 / x))) _ x :=
    (((hasDerivAt_id' _).const_sub 1).fun_div (((hasDerivAt_const _ 1).fun_div (hasDerivAt_id' _) (by positivity)).log (by positivity)) hne).log (by positivity)
  rw [hder.deriv]
  field_simp
  ring

/-- For the starting coverage q = a/(a + 2s), inferred from the rise at saturation s, the derivative with respect to s multiplied by s equals −q(1 − q). -/
theorem saturation_rise_mul_deriv_starting_coverage (a s : ℝ) (ha : 0 < a) (hs : 0 < s) :
    s * deriv (fun s ↦ a / (a + 2 * s)) s = (-(a / (a + 2 * s))) * (1 - a / (a + 2 * s)) := by
  have hder : HasDerivAt (fun s ↦ a / (a + 2 * s)) _ s :=
    (hasDerivAt_const _ a).fun_div (((hasDerivAt_id' _).const_mul 2).const_add a) (by positivity)
  rw [hder.deriv]
  field_simp
  ring

/-- The exponential floor rise h(t) satisfies the growth law: its time derivative is b + g times the floor coverage q(1 + 2h/a). -/
theorem exponential_floor_rise_satisfies_growth_law (a b g t q : ℝ) (ha : 0 < a) (hb : 0 < b) (hg : 0 < g) (ht : 0 < t) (hq : 0 < q) :
    deriv (fun t ↦ (b + g * q) / (2 * q * g / a) * (exp (2 * q * g * t / a) - 1)) t = b + g * q * (1 + 2 / a * (b + g * q) / (2 * q * g / a) * (exp (2 * q * g * t / a) - 1)) := by
  have hder : HasDerivAt (fun t ↦ (b + g * q) / (2 * q * g / a) * (exp (2 * q * g * t / a) - 1)) _ t :=
    ((((hasDerivAt_id' _).const_mul (2 * q * g)).div_const a).exp.sub_const 1).const_mul ((b + g * q) / (2 * q * g / a))
  rw [hder.deriv]
  field_simp
  ring

end BottomUpFillingOfAVia
